import Mathlib

/-!
# Thermionic current across an n-InGaAs/N-InP junction: first correction to strong bending

Electrons cross an abrupt n-InGaAs/N-InP junction by thermionic emission at constant emission velocity. They obey Boltzmann statistics, with flat quasi-Fermi levels on each side; donors are uniform and fully ionised, and tunnelling and interface charge are left out. Electrons accumulate in InGaAs (side 1) and are depleted in InP (side 2).

Bendings and voltages are in units of kT/q. The band bendings on sides 1 and 2 are a and b, and w is their sum under bias. The zero-bias bending w0 is that of side 2 alone in net_emission_flux_factored, and the total of both sides in strong_bending_current_in_voltage_form. The applied voltage v, positive when InGaAs is positive relative to InP, has the parts v1 and v2 on the two sides. The ratio s is ε₂N₂/(ε₁N₁), with permittivities ε and donor densities N.
-/

open Real

namespace ThermionicCurrentAcrossAnNIngaas

/-- The electron flux from InP to InGaAs minus the opposite flux, in units of N₂ times the emission velocity, equals the Boltzmann factor of the bending in InP times 1 − exp(−(v1 + v2)). -/
theorem net_emission_flux_factored (w0 v1 v2 : ℝ) (hw0 : 0 < w0) (hv1 : 0 < v1) (hv2 : 0 < v2) :
    exp (-(w0 - v2)) - exp (-(w0 + v1)) = exp (-(w0 - v2)) * (1 - exp (-(v1 + v2))) := by
  simp only [Real.exp_add, Real.exp_sub, Real.exp_neg]
  field_simp

/-- The strong-bending current, in units of q·N₂ times the emission velocity, is the same whether written with the total bending under bias, w0 − v, or with the factors 1 − v/w0 and exp(v) − 1. -/
theorem strong_bending_current_in_voltage_form (s v w0 : ℝ) (hs : 0 < s) (hv : 0 < v) (hw0 : 0 < w0) :
    s * (w0 - v) * exp (-(w0 - v)) * (1 - exp (-v)) = s * w0 * exp (-w0) * (1 - v / w0) * (exp v - 1) := by
  simp only [Real.exp_add, Real.exp_sub, Real.exp_neg]
  field_simp

/-- The difference between the two sides of the interface charge balance equals the difference between exp(a) and the expression s(a + b) + (1 − s)(1 + a) + s·exp(−b). -/
theorem charge_balance_rearranged (s a b : ℝ) (hs : 0 < s) (ha : 0 < a) (hb : 0 < b) :
    exp a - 1 - a - s * (b - 1 + exp (-b)) = exp a - (s * (a + b) + (1 - s) * (1 + a) + s * exp (-b)) := by
  ring

/-- The first relative correction to the strong-bending current is the sum of three parts: (1 + log(s·w))/(s·w) from the accumulated side, −1/w from the depletion edge, and −log(s·w)/w from the share of the potential on the accumulated side. -/
theorem first_correction_eq_sum_of_three_parts (s w : ℝ) (hs : 0 < s) (hw : 0 < w) :
    (1 - s) * (1 + log (s * w)) / (s * w) = (1 + log (s * w)) / (s * w) - 1 / w - log (s * w) / w := by
  field_simp
  ring

/-- The corrected current magnitude for large reverse bias, with a constant prefactor divided out, has the derivative 1 + (1 − s)/(s·w) with respect to the total bending w. -/
theorem deriv_corrected_reverse_current (s w : ℝ) (hs : 0 < s) (hw : 0 < w) :
    deriv (fun w ↦ w + (1 - s) * (1 + log (s * w)) / s) w = 1 + (1 - s) / (s * w) := by
  have hder : HasDerivAt (fun w ↦ w + (1 - s) * (1 + log (s * w)) / s) _ w :=
    (hasDerivAt_id' _).fun_add ((((((hasDerivAt_id' _).const_mul s).log (by positivity)).const_add 1).const_mul (1 - s)).div_const s)
  rw [hder.deriv]
  field_simp

end ThermionicCurrentAcrossAnNIngaas
